import Mathlib

/-!
# Grain growth in doped polycrystalline silicon through neutral and negative vacancies

In polycrystalline silicon, boundary curvature drives grain growth as atoms jump across a boundary into dilute neutral or singly negative vacancies. An atom passing to the growing grain lowers the free energy by x, in units of k_BT, linearly along its path. The mean grain size L starts at lam and obeys dL/dt = kk/L, with kk constant and tt the time.

The electron concentration divided by its intrinsic value is uu. At uu = 1, rr is the number of negative vacancies divided by that of neutral ones, and bb is the same ratio for their contributions to boundary motion. With vacancies in equilibrium, doping multiplies the intrinsic growth constant by (1 + bb·uu)/(1 + bb). With the total vacancy number held fixed, the growth constant relative to its limit for uu → 0 is (1 + bb·uu)/(1 + rr·uu).
-/

open Real

namespace GrainGrowthInDopedPolycrystallineSilicon

/-- The forward jump rate x/(1 − e⁻ˣ) minus the backward jump rate x/(eˣ − 1), both in units of the jump frequency parameter, equals the drive x. -/
theorem forward_sub_backward_jump_rate_eq_drive (x : ℝ) (hx : 0 < x) (hne : 1 - exp (-x) ≠ 0) (hne1 : exp x - 1 ≠ 0) :
    x / (1 - exp (-x)) - x / (exp x - 1) = x := by
  simp only [Real.exp_add, Real.exp_sub, Real.exp_neg]
  field_simp

/-- The mean grain size √(lam² + 2·kk·tt) grows at a rate equal to kk divided by the size itself. -/
theorem deriv_parabolic_grain_size (lam kk tt : ℝ) (hlam : 0 < lam) (hkk : 0 < kk) (htt : 0 < tt) :
    deriv (fun tt ↦ √(lam ^ 2 + 2 * kk * tt)) tt = kk / √(lam ^ 2 + 2 * kk * tt) := by
  have hder : HasDerivAt (fun tt ↦ √(lam ^ 2 + 2 * kk * tt)) _ tt :=
    (((hasDerivAt_id' _).const_mul (2 * kk)).const_add (lam ^ 2)).sqrt (by positivity)
  rw [hder.deriv]
  ring

/-- At a fixed total number of vacancies, the derivative of the relative growth constant (1 + bb·uu)/(1 + rr·uu) with respect to uu is (bb − rr)/(1 + rr·uu)². -/
theorem deriv_growth_factor_fixed_vacancy_number (rr uu bb : ℝ) (hrr : 0 < rr) (huu : 0 < uu) (hbb : 0 < bb) :
    deriv (fun uu ↦ (1 + bb * uu) / (1 + rr * uu)) uu = (bb - rr) / (1 + rr * uu) ^ 2 := by
  have hder : HasDerivAt (fun uu ↦ (1 + bb * uu) / (1 + rr * uu)) _ uu :=
    (((hasDerivAt_id' _).const_mul bb).const_add 1).fun_div (((hasDerivAt_id' _).const_mul rr).const_add 1) (by positivity)
  rw [hder.deriv]
  ring

/-- For the equilibrium doping factor g = (1 + bb·uu)/(1 + bb), the quotient (g − 1)/(uu − g) equals the contribution ratio bb, provided g differs from uu. -/
theorem contribution_ratio_from_doping_factor (uu bb : ℝ) (huu : 0 < uu) (hbb : 0 < bb) (hne : uu - (1 + bb * uu) / (1 + bb) ≠ 0) :
    ((1 + bb * uu) / (1 + bb) - 1) / (uu - (1 + bb * uu) / (1 + bb)) = bb := by
  grind

end GrainGrowthInDopedPolycrystallineSilicon
